import Mathlib

/-!
# Graded virtual anode: first-order plating current and edge–centre thickness difference

A metal film of conductivity σ grows on an edge-contacted wafer of radius R. The plating current density is j = u/ρ, with driving voltage u and series resistance ρ = ρ₀(1 + L·s/y) for unit area. Here s = r²/R² is the area coordinate at radius r, L is the length R²/(4σρ₀), and y is the design thickness at which a uniform film receives uniform current. H is the area-averaged film thickness.

To first order in L, current balance gives u = u(0)(1 + L·s/H). The film grows at a rate proportional to j, from uniform thickness h₀ to mean thickness h_f, with x = h_f/h₀. For y = (h₀ + h_f)/2, the final edge-minus-centre thickness difference is L·[ln x − 2(x − 1)/(x + 1)] to first order. The theorems take these expressions as given and differentiate them.
-/

open Real

namespace GradedVirtualAnodeFirstOrderPlating

/-- For positive y, s and H, the current density relative to the centre, taken as (1 + L·s/H)/(1 + L·s/y), has derivative s·(1/H − 1/y) with respect to L at L = 0. -/
theorem relative_current_first_order_coefficient (y s H : ℝ) (hy : 0 < y) (hs : 0 < s) (hH : 0 < H) (hne : 1 + 0 * s / y ≠ 0) :
    deriv (fun L ↦ (1 + L * s / H) / (1 + L * s / y)) 0 = s * (1 / H - 1 / y) := by
  have hder : HasDerivAt (fun L ↦ (1 + L * s / H) / (1 + L * s / y)) _ 0 :=
    ((((hasDerivAt_id' _).mul_const s).div_const H).const_add 1).fun_div ((((hasDerivAt_id' _).mul_const s).div_const y).const_add 1) (by positivity)
  rw [hder.deriv]
  ring

/-- For x > 0, the expression ln x − 2(x − 1)/(x + 1) has derivative (x − 1)²/(x(x + 1)²) with respect to the thickness ratio x. The expression is the first-order final edge-minus-centre thickness difference, in units of L, of a grading designed for the arithmetic mean thickness. -/
theorem arithmetic_mean_design_thickness_difference_derivative (x : ℝ) (hx : 0 < x) :
    deriv (fun x ↦ log x - 2 * (x - 1) / (x + 1)) x = (x - 1) ^ 2 / (x * (x + 1) ^ 2) := by
  have hder : HasDerivAt (fun x ↦ log x - 2 * (x - 1) / (x + 1)) _ x :=
    ((hasDerivAt_id' _).log (by positivity)).fun_sub ((((hasDerivAt_id' _).sub_const 1).const_mul 2).fun_div ((hasDerivAt_id' _).add_const 1) (by positivity))
  rw [hder.deriv]
  field_simp
  ring

end GradedVirtualAnodeFirstOrderPlating
